import Mathlib

/-!
# Oxide growth by the linear-parabolic law with varying coefficients

An oxide layer of thickness x grows by the linear-parabolic rate law (2x + A) dx/dt = B, in which A and B may change with time, as in a temperature cycle. If A has the constant value a, an oxide of starting thickness p reaches the final thickness −a/2 + √((p + a/2)² + g), where g is the integral of B over the growth time. The symbol m stands for the starting thickness plus a/2, so that √(m² + g) is the final thickness plus a/2. Where two growing oxides are compared at the same instant and with the same B, q and p are their current thicknesses, and a and b are their respective values of A.
-/

open Real

namespace OxideGrowthByTheLinearParabolic

/-- The ratio of the starting thickness plus a/2 to the final thickness plus a/2, m/√(m² + g), has the derivative g/(m² + g)^(3/2) with respect to m at fixed g. -/
theorem deriv_ratio_of_shifted_starting_to_final_thickness (g m : ℝ) (hg : 0 < g) (hm : 0 < m) :
    deriv (fun m ↦ m / √(m ^ 2 + g)) m = g / (√(m ^ 2 + g)) ^ 3 := by
  have hder : HasDerivAt (fun m ↦ m / √(m ^ 2 + g)) _ m :=
    (hasDerivAt_id' _).fun_div ((((hasDerivAt_id' _).fun_pow 2).add_const g).sqrt (by positivity)) (by positivity)
  rw [hder.deriv]
  field_simp
  rw [Real.sq_sqrt (by positivity)]
  ring

/-- At fixed a and g, the derivative of the final oxide thickness with respect to the starting thickness p is (p + a/2)/√((p + a/2)² + g). -/
theorem deriv_final_thickness_wrt_starting_thickness (p a g : ℝ) (hp : 0 < p) (ha : 0 < a) (hg : 0 < g) :
    deriv (fun p ↦ (-a) / 2 + √((p + a / 2) ^ 2 + g)) p = (p + a / 2) / √((p + a / 2) ^ 2 + g) := by
  have hder : HasDerivAt (fun p ↦ (-a) / 2 + √((p + a / 2) ^ 2 + g)) _ p :=
    (((((hasDerivAt_id' _).add_const (a / 2)).fun_pow 2).add_const g).sqrt (by positivity)).const_add ((-a) / 2)
  rw [hder.deriv]
  ring

/-- The difference between the growth rates of two oxides with thicknesses q and p and coefficients a and b, each rate divided by the common B, equals (b − a − 2(q − p))/((2q + a)(2p + b)). -/
theorem growth_rate_difference_of_two_oxides (p q a b : ℝ) (hp : 0 < p) (hq : 0 < q) (ha : 0 < a) (hb : 0 < b) :
    1 / (2 * q + a) - 1 / (2 * p + b) = (b - a - 2 * (q - p)) / ((2 * q + a) * (2 * p + b)) := by
  field_simp
  ring

end OxideGrowthByTheLinearParabolic
